import Mathlib

/-!
# Isotropic etching under a mask with an etch speed linear in depth

A layer is etched isotropically from time zero beside the straight edge of an inert mask. Each element of the front advances along its normal at a speed assumed linear in the depth z: vv + gg·z, with surface speed vv > 0 and gradient gg > 0. The time is tt, and ta = gg·tt is the dimensionless time. The angle th lies between the downward vertical and the front's normal, which points into the solid.

In Huygens' construction, the wavelet from the mask edge is a circle of radius R = vv·sinh(gg·tt)/gg, centred below the edge at depth z_c = vv·(cosh(gg·tt) − 1)/gg. Its point with normal direction th lies at depth z_c + R·cos(th). The flat floor of the opening lies at depth z_c + R, and the undercut directly beneath the mask is √(R² − z_c²) = (2·vv/gg)·sinh(gg·tt/2).
-/

open Real

namespace IsotropicEtchingUnderAMaskWith

/-- For positive time and angle th, the normal speed of the circular wavelet, dR/dtt + (dz_c/dtt)·cos(th), equals the linear etch speed at the depth z_c + R·cos(th). -/
theorem circular_wavelet_normal_speed_eq_etch_speed (tt gg vv th : ℝ) (htt : 0 < tt) (hgg : 0 < gg) (hvv : 0 < vv) (hth : 0 < th) :
    deriv (fun tt ↦ vv * sinh (gg * tt) / gg) tt + deriv (fun tt ↦ vv * (cosh (gg * tt) - 1) / gg) tt * cos th = vv + gg * (vv * (cosh (gg * tt) - 1) / gg + vv * sinh (gg * tt) / gg * cos th) := by
  have hder1 : HasDerivAt (fun tt ↦ vv * sinh (gg * tt) / gg) _ tt :=
    (((hasDerivAt_id' _).const_mul gg).sinh.const_mul vv).div_const gg
  have hder2 : HasDerivAt (fun tt ↦ vv * (cosh (gg * tt) - 1) / gg) _ tt :=
    ((((hasDerivAt_id' _).const_mul gg).cosh.sub_const 1).const_mul vv).div_const gg
  rw [hder1.deriv, hder2.deriv]
  field_simp
  ring

/-- In units of vv/gg, the wavelet's radius sinh(ta) and the depth of its centre cosh(ta) − 1 add up to the floor depth exp(ta) − 1. -/
theorem scaled_floor_depth_eq_exp_sub_one (ta : ℝ) (hta : 0 < ta) :
    sinh ta + cosh ta - 1 = exp ta - 1 := by
  norm_num

/-- The time derivative of the undercut (2·vv/gg)·sinh(gg·tt/2), which is the speed of its tip along the mask, equals vv·cosh(gg·tt/2). -/
theorem undercut_tip_speed_eq_surface_speed_mul_cosh (tt gg vv : ℝ) (htt : 0 < tt) (hgg : 0 < gg) (hvv : 0 < vv) :
    deriv (fun tt ↦ 2 * vv / gg * sinh (gg * tt / 2)) tt = vv * cosh (gg * tt / 2) := by
  have hder : HasDerivAt (fun tt ↦ 2 * vv / gg * sinh (gg * tt / 2)) _ tt :=
    (((hasDerivAt_id' _).const_mul gg).div_const 2).sinh.const_mul (2 * vv / gg)
  rw [hder.deriv]
  field_simp

end IsotropicEtchingUnderAMaskWith
